import Mathlib

/-!
# Mixing angle and rounding term in the optimal truncation of a superadiabatic series

A GaAs double-dot charge qubit is modelled as an isolated two-level system with constant tunnel splitting Δ and detuning vt. In the first theorem, x = vt/Δ is the scaled detuning and θ = π/2 + arctan x is the mixing angle. The gap is Δ√(1 + x²), and the natural time τ obeys dτ/dx = √(1 + x²).

The coupling in the n-th superadiabatic basis is assumed to have size gₙ = C·n!/Nⁿ⁺¹, where N = t_c/ε, ε is the adiabatic parameter, and C and t_c are positive constants. In the second theorem, w stands for the best order ⌊N⌋ and fr for the remainder N − w. For N ≥ 1, the logarithm of the smallest coupling divided by C√(2π/N)·exp(−N) is a Stirling remainder plus the rounding term q = fr − (w + 1/2)·ln(1 + fr/w).
-/

open Real

namespace MixingAngleAndRoundingTermIn

/-- The derivative of the mixing angle θ = π/2 + arctan x with respect to x, divided by dτ/dx = √(1 + x²), equals 1/(√(1 + x²))³. -/
theorem mixing_angle_rate_in_natural_time (x : ℝ) (hne : √(1 + x ^ 2) ≠ 0) (hne1 : (√(1 + x ^ 2)) ^ 3 ≠ 0) :
    deriv (fun x ↦ π / 2 + arctan x) x / √(1 + x ^ 2) = 1 / (√(1 + x ^ 2)) ^ 3 := by
  have hder : HasDerivAt (fun x ↦ π / 2 + arctan x) _ x :=
    (hasDerivAt_id' _).arctan.const_add (π / 2)
  rw [hder.deriv]
  grind

/-- For w > 0 and fr > 0, the derivative of the rounding term q = fr − (w + 1/2)·ln(1 + fr/w) with respect to fr, at fixed w, equals (fr − 1/2)/(w + fr). -/
theorem rounding_term_derivative (w fr : ℝ) (hw : 0 < w) (hfr : 0 < fr) :
    deriv (fun fr ↦ fr - (w + 1 / 2) * log (1 + fr / w)) fr = (fr - 1 / 2) / (w + fr) := by
  have hder : HasDerivAt (fun fr ↦ fr - (w + 1 / 2) * log (1 + fr / w)) _ fr :=
    (hasDerivAt_id' _).fun_sub (((((hasDerivAt_id' _).div_const w).const_add 1).log (by positivity)).const_mul (w + 1 / 2))
  rw [hder.deriv]
  field_simp
  ring

end MixingAngleAndRoundingTermIn
